import Mathlib

/-!
# Error of the steady-state approximation for O atoms in decaying ozone

In a well-mixed gas at constant temperature and pressure, trace ozone decomposes (O₃ + M → O + O₂ + M, M any molecule) and a precursor S of fixed mole fraction removes the O atoms (O + S → products). There are no other sources or sinks. Both steps are pseudo-first order, with rate coefficient ks for ozone and qs for the atoms. At time zero the ozone concentration is As and there are no atoms. At time ts the atoms form at the rate P = ks·As·exp(−ks·ts), so their concentration c obeys dc/dts = P − qs·c.

The symbol cx denotes the closed form ks·As/(qs − ks)·(exp(−ks·ts) − exp(−qs·ts)), for ks ≠ qs, and csx the steady-state concentration P/qs. The ratio ex = ks/qs is the atom lifetime 1/qs divided by the ozone decay time 1/ks. Derivatives are with respect to ts.
-/

open Real

namespace ErrorOfTheSteadyStateApproximation

/-- For ks ≠ qs, the time derivative of the closed-form O-atom concentration equals the formation rate ks·As·exp(−ks·ts) minus the removal rate qs·cx. -/
theorem closed_form_satisfies_rate_equation (ks qs ts As cx : ℝ) (hks : 0 < ks) (hqs : 0 < qs) (hts : 0 < ts) (hAs : 0 < As)
    (hne : qs - ks ≠ 0)
    (ecx : cx = ks * As / (qs - ks) * (exp ((-ks) * ts) - exp ((-qs) * ts))) :
    deriv (fun ts ↦ ks * As / (qs - ks) * (exp ((-ks) * ts) - exp ((-qs) * ts))) ts = ks * As * exp ((-ks) * ts) - qs * cx := by
  subst ecx
  have hder : HasDerivAt (fun ts ↦ ks * As / (qs - ks) * (exp ((-ks) * ts) - exp ((-qs) * ts))) _ ts :=
    (((hasDerivAt_id' _).const_mul (-ks)).exp.fun_sub ((hasDerivAt_id' _).const_mul (-qs)).exp).const_mul (ks * As / (qs - ks))
  rw [hder.deriv]
  field_simp
  ring

/-- The closed-form O-atom concentration is zero at time zero. -/
theorem closed_form_vanishes_at_time_zero (ks qs As : ℝ) (hks : 0 < ks) (hqs : 0 < qs) (hAs : 0 < As) (hne : qs - ks ≠ 0) :
    ks * As / (qs - ks) * (exp ((-ks) * 0) - exp ((-qs) * 0)) = 0 := by
  ring

/-- The closed-form concentration minus the steady-state concentration, cx − csx, equals minus the atom lifetime 1/qs times the time derivative of the closed-form concentration. -/
theorem deviation_from_steady_state_eq_neg_lifetime_mul_derivative (ks qs ts As csx cx : ℝ) (hks : 0 < ks) (hqs : 0 < qs) (hts : 0 < ts) (hAs : 0 < As)
    (hne : qs - ks ≠ 0) (ecsx : csx = ks * As * exp ((-ks) * ts) / qs)
    (ecx : cx = ks * As / (qs - ks) * (exp ((-ks) * ts) - exp ((-qs) * ts))) :
    cx - csx = (-deriv (fun ts ↦ ks * As / (qs - ks) * (exp ((-ks) * ts) - exp ((-qs) * ts))) ts) / qs := by
  subst ecx ecsx
  have hder : HasDerivAt (fun ts ↦ ks * As / (qs - ks) * (exp ((-ks) * ts) - exp ((-qs) * ts))) _ ts :=
    (((hasDerivAt_id' _).const_mul (-ks)).exp.fun_sub ((hasDerivAt_id' _).const_mul (-qs)).exp).const_mul (ks * As / (qs - ks))
  rw [hder.deriv]
  field_simp
  ring

/-- For ex ≠ 1, the expression ex/(1 − ex) equals ex plus the remainder ex²/(1 − ex). For ex < 1 this expression is the late-time plateau of the relative error (cx − csx)/csx. -/
theorem plateau_error_eq_leading_term_add_remainder (ks qs ex : ℝ) (hks : 0 < ks) (hqs : 0 < qs) (hne : 1 - ex ≠ 0) (eex : ex = ks / qs) :
    ex / (1 - ex) = ex + ex ^ 2 / (1 - ex) := by
  subst eex
  grind

/-- The corrected concentration, defined as the steady-state concentration minus the atom lifetime 1/qs times its time derivative, equals (1 + ex)·csx. -/
theorem first_correction_scales_steady_state_by_one_add_ratio (ks qs ts As csx ex : ℝ) (hks : 0 < ks) (hqs : 0 < qs) (hts : 0 < ts) (hAs : 0 < As)
    (ecsx : csx = ks * As * exp ((-ks) * ts) / qs) (eex : ex = ks / qs) :
    csx - deriv (fun ts ↦ ks * As * exp ((-ks) * ts) / qs) ts / qs = (1 + ex) * csx := by
  subst eex ecsx
  have hder : HasDerivAt (fun ts ↦ ks * As * exp ((-ks) * ts) / qs) _ ts :=
    (((hasDerivAt_id' _).const_mul (-ks)).exp.const_mul (ks * As)).div_const qs
  rw [hder.deriv]
  ring

end ErrorOfTheSteadyStateApproximation
